import Mathlib

/-!
# Barrier lowering between two Coulomb centres in a field

A carrier of charge qs > 0 moves between two centres, each of charge −qs when empty, a distance ss apart along a uniform field Fs, in a medium of absolute permittivity es. With A = qs²/(4π·es), its energy at distance x from the first centre is −A/x − A/(ss − x) − qs·Fs·x. The barrier lowering is minus the maximum of this energy between the centres. It equals (A/ss)·λ, where λ is the minimum of 1/v + 1/(1 − v) + ff·v over 0 < v < 1, and ff = qs·Fs·ss²/A is the reduced field. The position of the barrier top, x/ss, is u, and lamu is λ written as a function of u.
-/

open Real

namespace BarrierLoweringBetweenTwoCoulombCentres

/-- If the reduced field has the value 1/u² − 1/(1 − u)², which makes u a stationary point of the energy, then 1/u + 1/(1 − u) plus u times this field equals (2 − 3u)/(u(1 − u)²). -/
theorem reduced_lowering_in_terms_of_barrier_top_position (u lamu : ℝ) (hu : 0 < u) (hne : u * (1 - u) ^ 2 ≠ 0) (hne1 : 1 - u ≠ 0)
    (hne2 : (1 - u) ^ 2 ≠ 0) (elamu : lamu = (2 - 3 * u) / (u * (1 - u) ^ 2)) :
    1 / u + 1 / (1 - u) + u * (1 / u ^ 2 - 1 / (1 - u) ^ 2) = lamu := by
  subst elamu
  field_simp
  ring

/-- The amount (A/ss)·ff²/64, which the second-order term of the small-field expansion subtracts from the barrier lowering, equals π·es·Fs²·ss³/16. -/
theorem magnitude_of_quadratic_reduction_of_barrier_lowering (qs es Fs ss : ℝ) (hqs : 0 < qs) (hes : 0 < es) (hFs : 0 < Fs) (hss : 0 < ss) :
    qs ^ 2 / (4 * π * es * ss) * (qs * Fs * ss ^ 2 * 4 * π * es / qs ^ 2) ^ 2 / 64 = π * es * Fs ^ 2 * ss ^ 3 / 16 := by
  field_simp
  ring

/-- For a positive reduced field, the upper bound 4 + ff/2 on λ exceeds the lower bound 1 + 2√ff by exactly 1 + (√ff − 2)²/2. -/
theorem gap_between_upper_and_lower_bound_expressions (ff : ℝ) (hff : 0 < ff) :
    4 + ff / 2 - (1 + 2 * √ff) = 1 + (√ff - 2) ^ 2 / 2 := by
  grind

end BarrierLoweringBetweenTwoCoulombCentres
